import Mathlib

/-!
# Log-Gaussian broadening and its bias on power laws

Log-Gaussian broadening spreads a spectral line at frequency ω′ > 0 over frequencies ω > 0 with the kernel P = exp[−(x/b − gam)²]/(√π·b·ω). Here x = ln(ω/ω′), b > 0 is the dimensionless width, and gam is the dimensionless shift. Broadening a power law c·ω^a with real exponent a leads to an integral over x of the kernel's Gaussian times exp[−(a+1)x]. The result is the same power law multiplied by the bias factor F_a, where ln F_a = (a+1)²b²/4 − (a+1)·b·gam. The integration itself is not proved here.

The last theorem concerns an assumed line shape for the spin spectral density of a Kondo-screened quantum dot, A(w) = ek·w/(w + 2·ek)³. Here w is the frequency (ħ = 1) and ek = k_B·T_K is the Kondo energy, with T_K the Kondo temperature.
-/

open Real

namespace LogGaussianBroadeningAndItsBias

/-- The exponent of the kernel's Gaussian times exp[−(a+1)x] equals the exponent of a Gaussian in x of the same width b, centred at b·gam − (a+1)b²/2, plus the constant ln F_a. -/
theorem kernel_exponent_complete_square (b a gam x : ℝ) (hb : 0 < b) :
    (-(x / b - gam) ^ 2) - (a + 1) * x = (-(x - b * gam + (a + 1) * b ^ 2 / 2) ^ 2) / b ^ 2 + (a + 1) ^ 2 * b ^ 2 / 4 - (a + 1) * b * gam := by
  field_simp
  ring

/-- The logarithm of the bias factor factorizes as ln F_a = (b²/4)(a+1)(a+1 − 4·gam/b). -/
theorem log_bias_factorization (b a gam : ℝ) (hb : 0 < b) :
    (a + 1) ^ 2 * b ^ 2 / 4 - (a + 1) * b * gam = b ^ 2 / 4 * (a + 1) * (a + 1 - 4 * gam / b) := by
  field_simp

/-- For the shift gam = b/4, the logarithm of the bias factor is a(a+1)b²/4. -/
theorem log_bias_at_quarter_width_shift (b a : ℝ) (hb : 0 < b) :
    (a + 1) ^ 2 * b ^ 2 / 4 - (a + 1) * b * (b / 4) = a * (a + 1) * b ^ 2 / 4 := by
  ring

/-- For the shift gam = b/2, the logarithm of the bias factor is (a² − 1)b²/4. -/
theorem log_bias_at_half_width_shift (b a : ℝ) (hb : 0 < b) :
    (a + 1) ^ 2 * b ^ 2 / 4 - (a + 1) * b * (b / 2) = (a ^ 2 - 1) * b ^ 2 / 4 := by
  ring

/-- The kernel's Gaussian with shift b/4, multiplied by the frequency ratio ω/ω′ = exp(x), equals exp(b²/2) times the kernel's Gaussian with shift 3b/4. -/
theorem frequency_ratio_turns_quarter_shift_into_three_quarter_shift (b x : ℝ) (hb : 0 < b) :
    exp (x - (x / b - b / 4) ^ 2) = exp (b ^ 2 / 2 - (x / b - 3 * b / 4) ^ 2) := by
  field_simp
  ring

/-- For positive frequency w and Kondo energy ek, the derivative of the model line shape A(w) with respect to w is 2·ek·(ek − w)/(w + 2·ek)⁴. -/
theorem model_line_shape_derivative (w ek : ℝ) (hw : 0 < w) (hek : 0 < ek) :
    deriv (fun w ↦ ek * w / (w + 2 * ek) ^ 3) w = 2 * ek * (ek - w) / (w + 2 * ek) ^ 4 := by
  have hder : HasDerivAt (fun w ↦ ek * w / (w + 2 * ek) ^ 3) _ w :=
    ((hasDerivAt_id' _).const_mul ek).fun_div (((hasDerivAt_id' _).add_const (2 * ek)).fun_pow 3) (by positivity)
  rw [hder.deriv]
  field_simp
  ring

end LogGaussianBroadeningAndItsBias
